import Mathlib

/-!
# Lifetime spread of Cu lines with correlated prefactor and activation energy

Narrow Cu lines share one temperature T and one current density, but their lifetimes differ. The natural logarithm of a line's lifetime, relative to a fixed reference time, is the sum of a log-prefactor and E/(kT), where E is the line's activation energy and k is Boltzmann's constant. Log-prefactor and E vary from line to line, are correlated, and do not depend on T.

The symbols are: a, the standard deviation of the log-prefactor; g, the standard deviation of E; th = kT, the thermal energy; b = g/th, the standard deviation of E/(kT); r, the correlation coefficient between log-prefactor and E. The variance of the log-lifetime is then a² + b² + 2·r·a·b, and its square root is the width of the lifetime distribution.
-/

open Real

namespace LifetimeSpreadOfCuLinesWith

/-- The derivative of the log-lifetime width with respect to the correlation coefficient r, taken at r = 0, is a·b divided by the width for uncorrelated prefactor and activation energy. -/
theorem deriv_width_at_zero_correlation (a b : ℝ) (ha : 0 < a) (hb : 0 < b) :
    deriv (fun r ↦ √(a ^ 2 + b ^ 2 + 2 * r * a * b)) 0 = a * b / √(a ^ 2 + b ^ 2) := by
  have hder : HasDerivAt (fun r ↦ √(a ^ 2 + b ^ 2 + 2 * r * a * b)) _ 0 :=
    (((((hasDerivAt_id' _).const_mul 2).mul_const a).mul_const b).const_add (a ^ 2 + b ^ 2)).sqrt (by positivity)
  rw [hder.deriv]
  ring

/-- For a positive correlation coefficient r, the derivative of the log-lifetime variance with respect to the thermal energy th is −(2/th)·b·(b + r·a), where b = g/th. -/
theorem deriv_variance_wrt_thermal_energy (a g th r : ℝ) (ha : 0 < a) (hg : 0 < g) (hth : 0 < th) (hr : 0 < r) :
    deriv (fun th ↦ a ^ 2 + (g / th) ^ 2 + 2 * r * a * g / th) th = (-(2 / th)) * (g / th) * (g / th + r * a) := by
  have hder : HasDerivAt (fun th ↦ a ^ 2 + (g / th) ^ 2 + 2 * r * a * g / th) _ th :=
    ((((hasDerivAt_const _ g).fun_div (hasDerivAt_id' _) (by positivity)).fun_pow 2).const_add (a ^ 2)).fun_add ((hasDerivAt_const _ (2 * r * a * g)).fun_div (hasDerivAt_id' _) (by positivity))
  rw [hder.deriv]
  ring

end LifetimeSpreadOfCuLinesWith
